import Mathlib

/-!
# Compton scattering on a polarised electron: the angular factors in terms of ω/m

A photon of helicity λ = ±1 scatters off a free electron at rest with spin polarisation 𝛇, at lowest order in the fine-structure constant α (ħ = 1, speed of light 1). The electron mass is mass = m, the incoming photon energy om = ω and the scattering angle th = θ; co = cos θ and w = 1 − cos θ. The outgoing photon energy is ω′ = ω/(1 + wω/m). The incoming and outgoing photon momenta are 𝐤 = ω(0, 0, 1) and 𝐤′ = ω′(sin θ, 0, cos θ).

Taken as given is the cross section dσ/dΩ = (α²/2m²)(ω′/ω)²(Φ₀ + Φ₁), with the Klein–Nishina term Φ₀ = 1 + cos²θ + (1 − cos θ)(ω − ω′)/m and the spin term Φ₁ = −λ(1 − cos θ) 𝛇·(𝐤 cos θ + 𝐤′)/m. The theorems rewrite these terms algebraically.
-/

open Real

namespace ComptonScatteringOnAPolarisedElectron

/-- With ω′ = ω/(1 + wω/m) inserted, the Klein–Nishina term Φ₀ equals 1 + cos²θ + (1 − cos θ)(ω/m)[1 − 1/(1 + (ω/m)(1 − cos θ))]. -/
theorem klein_nishina_term_in_terms_of_energy_ratio (mass om th co w : ℝ) (hmass : 0 < mass) (hom : 0 < om) (hth : 0 < th)
    (hne : 1 + w * om / mass ≠ 0) (hne1 : 1 + om / mass * (1 - co) ≠ 0) (eco : co = cos th)
    (ew : w = 1 - co) :
    1 + (cos th) ^ 2 + (1 - cos th) * (om - om / (1 + w * om / mass)) / mass = 1 + co ^ 2 + (1 - co) * (om / mass) * (1 - 1 / (1 + om / mass * (1 - co))) := by
  subst ew eco
  ring

/-- For helicity λ = +1 and an electron fully polarised along the beam, 𝛇 = (0, 0, 1), the spin term Φ₁ with ω′ = ω/(1 + wω/m) inserted equals −cos θ (1 − cos θ)(ω/m)[1 + 1/(1 + (ω/m)(1 − cos θ))]. -/
theorem spin_term_for_polarisation_along_beam (mass om th co w : ℝ) (hmass : 0 < mass) (hom : 0 < om) (hth : 0 < th)
    (hne : 1 + w * om / mass ≠ 0) (hne1 : 1 + om / mass * (1 - co) ≠ 0) (eco : co = cos th)
    (ew : w = 1 - co) :
    (-(1 - cos th)) * (cos th * (1 * om) + om / (1 + w * om / mass) * (0 * sin th + 1 * cos th)) / mass = (-co) * (1 - co) * (om / mass) * (1 + 1 / (1 + om / mass * (1 - co))) := by
  subst ew eco
  ring

end ComptonScatteringOnAPolarisedElectron
